import Mathlib

/-!
# Diffusion-limited recession of a metal film between inert walls

A metal film of thickness ws stands on edge between two inert, fixed walls and dissolves into a liquid at rest, leaving a slit of depth rec at time t, with depth zero at time zero. The liquid is saturated at the base of the slit. Outside, the metal diffuses through a half-cylindrical shell around the mouth, from radius ws/2 to radius q, where its concentration is zero. The concentration profile is taken as steady at each instant, and metal stored in the liquid is neglected. This gives rec = √(b² + 2kt) − b. Here k is the product of the diffusion coefficient, the saturation concentration and the volume of solid per mole of metal atoms. The length b = (ws/π) ln(2q/ws) is the length of slit that would resist diffusion as strongly as the shell.
-/

open Real

namespace DiffusionLimitedRecessionOfAMetal

/-- The slit depth √(b² + 2kt) − b grows with time at the rate k/(b + rec), where rec is the depth reached at time t. -/
theorem recession_rate_eq_k_div_b_add_depth (t k b rec : ℝ) (ht : 0 < t) (hk : 0 < k) (hb : 0 < b) (hne : b + rec ≠ 0)
    (erec : rec = √(b ^ 2 + 2 * k * t) - b) :
    deriv (fun t ↦ √(b ^ 2 + 2 * k * t) - b) t = k / (b + rec) := by
  subst erec
  have hder : HasDerivAt (fun t ↦ √(b ^ 2 + 2 * k * t) - b) _ t :=
    ((((hasDerivAt_id' _).const_mul (2 * k)).const_add (b ^ 2)).sqrt (by positivity)).sub_const b
  rw [hder.deriv]
  ring

/-- The local exponent of the recession, which is the rate of change of depth multiplied by t/rec, equals 1/2 + b/(2(b + rec)). -/
theorem local_exponent_of_depth_in_time (t k b rec : ℝ) (ht : 0 < t) (hk : 0 < k) (hb : 0 < b) (hne : rec ≠ 0)
    (hne1 : 2 * (b + rec) ≠ 0) (erec : rec = √(b ^ 2 + 2 * k * t) - b) :
    t * deriv (fun t ↦ √(b ^ 2 + 2 * k * t) - b) t / rec = 1 / 2 + b / (2 * (b + rec)) := by
  subst erec
  have hder : HasDerivAt (fun t ↦ √(b ^ 2 + 2 * k * t) - b) _ t :=
    ((((hasDerivAt_id' _).const_mul (2 * k)).const_add (b ^ 2)).sqrt (by positivity)).sub_const b
  rw [hder.deriv]
  grind

/-- At fixed outer radius q, the derivative of the equivalent slit length (ws/π) ln(2q/ws) with respect to the film thickness ws is (ln(2q/ws) − 1)/π. -/
theorem deriv_equivalent_length_wrt_film_thickness (ws q : ℝ) (hws : 0 < ws) (hq : 0 < q) :
    deriv (fun ws ↦ ws / π * log (2 * q / ws)) ws = (log (2 * q / ws) - 1) / π := by
  have hder : HasDerivAt (fun ws ↦ ws / π * log (2 * q / ws)) _ ws :=
    ((hasDerivAt_id' _).div_const π).fun_mul (((hasDerivAt_const _ (2 * q)).fun_div (hasDerivAt_id' _) (by positivity)).log (by positivity))
  rw [hder.deriv]
  field_simp
  ring

end DiffusionLimitedRecessionOfAMetal
